import Mathlib

/-!
# Crossing height and Gaussian lineshape for electron capture by a single-mode oxide defect

An electron passes from a channel state into a trap in a gate oxide. Both states couple to one lattice coordinate Q, with potentials Kx·Q²/2 (channel) and Kx·(Q − Qx)²/2 − Ex (trap). Kx is the common spring constant, Qx the displacement between the minima, and Ex the electronic energy given to the lattice on capture. Rx is the relaxation energy Kx·Qx²/2.

For a mode in thermal equilibrium and a weak, Q-independent electronic coupling, the golden-rule capture rate is proportional to a lineshape in Ex with centre Rx and standard deviation sx (the width). This lineshape is approximated by the Gaussian g = exp(−u²/2)/(√(2π)·sx), where u = (Ex − Rx)/sx. Up to an additive constant, ln g is −log sx − (Ex − Rx)²/(2·sx²). Derivatives treat Ex, Rx and sx as independent. Kx, Qx, Ex, Rx and sx are taken positive.
-/

open Real

namespace CrossingHeightAndGaussianLineshapeFor

/-- At Q = (Kx·Qx²/2 − Ex)/(Kx·Qx), the crossing point of the two parabolas, the trap potential equals (Kx·Qx²/2 − Ex)²/(2·Kx·Qx²). In terms of the relaxation energy, this height is (Rx − Ex)²/(4·Rx). -/
theorem trap_potential_at_crossing_point (Kx Qx Ex : ℝ) (hKx : 0 < Kx) (hQx : 0 < Qx) (hEx : 0 < Ex) :
    Kx * ((Kx * Qx ^ 2 / 2 - Ex) / (Kx * Qx) - Qx) ^ 2 / 2 - Ex = (Kx * Qx ^ 2 / 2 - Ex) ^ 2 / (2 * Kx * Qx ^ 2) := by
  field_simp
  ring

/-- At fixed released energy Ex and centre Rx, the width sx times the derivative of ln g with respect to sx equals (Ex − Rx)²/sx² − 1, that is, u² − 1. -/
theorem log_gaussian_lineshape_response_to_width (Ex Rx sx : ℝ) (hEx : 0 < Ex) (hRx : 0 < Rx) (hsx : 0 < sx) :
    sx * deriv (fun sx ↦ (-log sx) - (Ex - Rx) ^ 2 / (2 * sx ^ 2)) sx = (Ex - Rx) ^ 2 / sx ^ 2 - 1 := by
  have hder : HasDerivAt (fun sx ↦ (-log sx) - (Ex - Rx) ^ 2 / (2 * sx ^ 2)) _ sx :=
    ((hasDerivAt_id' _).log (by positivity)).fun_neg.fun_sub ((hasDerivAt_const _ ((Ex - Rx) ^ 2)).fun_div (((hasDerivAt_id' _).fun_pow 2).const_mul 2) (by positivity))
  rw [hder.deriv]
  field_simp
  ring

/-- At fixed released energy Ex and width sx, the derivative of ln g with respect to the line centre Rx equals (Ex − Rx)/sx², that is, u/sx. -/
theorem log_gaussian_lineshape_response_to_centre (Ex Rx sx : ℝ) (hEx : 0 < Ex) (hRx : 0 < Rx) (hsx : 0 < sx) :
    deriv (fun Rx ↦ (-log sx) - (Ex - Rx) ^ 2 / (2 * sx ^ 2)) Rx = (Ex - Rx) / sx ^ 2 := by
  have hder : HasDerivAt (fun Rx ↦ (-log sx) - (Ex - Rx) ^ 2 / (2 * sx ^ 2)) _ Rx :=
    ((((hasDerivAt_id' _).const_sub Ex).fun_pow 2).div_const (2 * sx ^ 2)).const_sub (-log sx)
  rw [hder.deriv]
  ring

end CrossingHeightAndGaussianLineshapeFor
